import Mathlib

/-!
# Erosion rate and tangent condition for a mask facet under vertical ions

Vertical ions of equal energy erode the corner of a mask into a facet, without reflection or redeposition. The local slope is p = ∂z/∂x = tan θ, and cp = 1/√(1 + p²) is the cosine of the angle of incidence. The assumed model for the vertical erosion rate, in units of the rate R₀ on the flat top, is Hmod = 4·cp − 3·cp³, so the flat top has rate 1. H1 is the derivative of Hmod with respect to p; its expression p(5 − 4p²)/(1 + p²)^(5/2) is taken as a hypothesis. The slope at the top edge, where the facet meets the flat top, is fixed by the tangent condition p·H1 = Hmod − 1: the chord from the point (0, 1) touches the graph of Hmod against p.
-/

open Real

namespace ErosionRateAndTangentConditionFor

/-- For a slope p > 0, the model erosion rate 4·cp − 3·cp³ equals (1 + 4p²)/(1 + p²)^(3/2). -/
theorem model_erosion_rate_in_terms_of_slope (p cp Hmod : ℝ) (hp : 0 < p) (ecp : cp = 1 / √(1 + p ^ 2))
    (eHmod : Hmod = 4 * cp - 3 * cp ^ 3) :
    Hmod = (1 + 4 * p ^ 2) / (√(1 + p ^ 2)) ^ 3 := by
  subst eHmod ecp
  field_simp
  rw [Real.sq_sqrt (by positivity)]
  ring

/-- For a slope p > 0, the difference p·H1 − (Hmod − 1) between the two sides of the tangent condition factors as (1 − cp)(9·cp⁴ + 9·cp³ − 7·cp² − 7·cp + 1). -/
theorem tangent_condition_factors_in_incidence_cosine (p H1 cp Hmod : ℝ) (hp : 0 < p) (eH1 : H1 = p * (5 - 4 * p ^ 2) / (√(1 + p ^ 2)) ^ 5)
    (ecp : cp = 1 / √(1 + p ^ 2)) (eHmod : Hmod = 4 * cp - 3 * cp ^ 3) :
    p * H1 - Hmod + 1 = (1 - cp) * (9 * cp ^ 4 + 9 * cp ^ 3 - 7 * cp ^ 2 - 7 * cp + 1) := by
  subst eHmod ecp eH1
  grind

end ErosionRateAndTangentConditionFor
